import Mathlib

/-!
# Reactant leakage through a purge curtain over a moving substrate

In spatial atomic layer deposition, a substrate moves at speed Us under a fixed head across a gap of height hs. Purge gas flows oppositely with net mean speed Vs. The flow is steady, laminar and fully developed, with velocity us at height y above the substrate; s = y/hs − 1/2. A dilute reactant has diffusivity Ds; both walls are inert. The Péclet numbers are a = Us·hs/Ds, b = (Vs+Us/2)·hs/Ds and P = Vs·hs/Ds. The gap-averaged concentration cprof, at position xs along the substrate motion, is modelled as a constant plus the slowest mode, with decay constant ks. Its end values are c0s at xs = 0 and cws at the curtain width ws. Expanding in κ = ks·hs gives P = (1+G)κ + Hκ² + …; es = HP/(1+G)², and zs is the ratio of first-corrected to leading-order κ.
-/

open Real

namespace ReactantLeakageThroughAPurgeCurtain

/-- At the substrate, y = 0, the Couette–Poiseuille velocity profile equals the substrate speed Us. -/
theorem velocity_at_substrate_eq_substrate_speed (hs Us Vs : ℝ) (hhs : 0 < hs) (hUs : 0 < Us) (hVs : 0 < Vs) :
    Us * (1 - 0 / hs) - 6 * (Vs + Us / 2) * (0 / hs) * (1 - 0 / hs) = Us := by
  ring

/-- At the fixed head, y = hs, the Couette–Poiseuille velocity profile vanishes. -/
theorem velocity_at_head_eq_zero (hs Us Vs : ℝ) (hhs : 0 < hs) (hUs : 0 < Us) (hVs : 0 < Vs) :
    Us * (1 - hs / hs) - 6 * (Vs + Us / 2) * (hs / hs) * (1 - hs / hs) = 0 := by
  field_simp
  ring

/-- The sum of the Couette and Poiseuille parts of the velocity factorises as (1 − y/hs)(Us − 6(Vs + Us/2)·y/hs). -/
theorem velocity_profile_factorises (y hs Us Vs us : ℝ) (hy : 0 < y) (hhs : 0 < hs) (hUs : 0 < Us) (hVs : 0 < Vs)
    (eus : us = Us * (1 - y / hs) - 6 * (Vs + Us / 2) * (y / hs) * (1 - y / hs)) :
    us = (1 - y / hs) * (Us - 6 * (Vs + Us / 2) * y / hs) := by
  subst eus
  ring

/-- At the height y = hs·(s + 1/2), the velocity multiplied by hs/Ds equals −P + q(s), where q(s) = −a·s + b(6s² − 1/2). -/
theorem scaled_velocity_in_centred_coordinate (s hs Us Vs Ds : ℝ) (hhs : 0 < hs) (hUs : 0 < Us) (hVs : 0 < Vs) (hDs : 0 < Ds) :
    (Us * (1 - hs * (s + 1 / 2) / hs) - 6 * (Vs + Us / 2) * (hs * (s + 1 / 2) / hs) * (1 - hs * (s + 1 / 2) / hs)) * hs / Ds = (-Vs) * hs / Ds - Us * hs / Ds * s + (Vs + Us / 2) * hs / Ds * (6 * s ^ 2 - 1 / 2) := by
  field_simp
  ring

/-- The gap-averaged concentration profile, a constant plus a multiple of exp(−ks·xs), takes the prescribed value cws at xs = ws. -/
theorem mean_concentration_at_far_end (ks ws c0s cws : ℝ) (hks : 0 < ks) (hws : 0 < ws) (hc0s : 0 < c0s) (hcws : 0 < cws)
    (hne : 1 - exp ((-ks) * ws) ≠ 0) :
    (cws - c0s * exp ((-ks) * ws) + (c0s - cws) * exp ((-ks) * ws)) / (1 - exp ((-ks) * ws)) = cws := by
  grind

/-- For the gap-averaged concentration profile, advection at velocity −Vs plus diffusion with effective diffusivity Vs/ks gives the same flux at every xs > 0, namely Vs·(c0s·exp(−ks·ws) − cws)/(1 − exp(−ks·ws)). -/
theorem mean_reactant_flux_independent_of_position (Vs xs ks ws c0s cws cprof : ℝ) (hVs : 0 < Vs) (hxs : 0 < xs) (hks : 0 < ks)
    (hws : 0 < ws) (hc0s : 0 < c0s) (hcws : 0 < cws) (hne : 1 - exp ((-ks) * ws) ≠ 0)
    (ecprof : cprof = (cws - c0s * exp ((-ks) * ws) + (c0s - cws) * exp ((-ks) * xs)) / (1 - exp ((-ks) * ws))) :
    (-Vs) * cprof - Vs / ks * deriv (fun xs ↦ (cws - c0s * exp ((-ks) * ws) + (c0s - cws) * exp ((-ks) * xs)) / (1 - exp ((-ks) * ws))) xs = Vs * (c0s * exp ((-ks) * ws) - cws) / (1 - exp ((-ks) * ws)) := by
  subst ecprof
  have hder : HasDerivAt (fun xs ↦ (cws - c0s * exp ((-ks) * ws) + (c0s - cws) * exp ((-ks) * xs)) / (1 - exp ((-ks) * ws))) _ xs :=
    ((((hasDerivAt_id' _).const_mul (-ks)).exp.const_mul (c0s - cws)).const_add (cws - c0s * exp ((-ks) * ws))).div_const (1 - exp ((-ks) * ws))
  rw [hder.deriv]
  field_simp
  ring

/-- The slope χ′(s) = (a/2)(s² − 1/4) − b(2s³ − s/2) of the first-order term in the slow mode's profile across the gap, 1 + κχ + …, vanishes at the head, s = 1/2. -/
theorem first_order_mode_slope_vanishes_at_head (a b : ℝ) (ha : 0 < a) (hb : 0 < b) :
    a / 2 * ((1 / 2) ^ 2 - 1 / 4) - b * (2 * (1 / 2) ^ 3 - 1 / 2 / 2) = 0 := by
  ring

/-- The slope χ′(s) = (a/2)(s² − 1/4) − b(2s³ − s/2) of the slow mode's first-order term vanishes at the substrate, s = −1/2. -/
theorem first_order_mode_slope_vanishes_at_substrate (a b : ℝ) (ha : 0 < a) (hb : 0 < b) :
    a / 2 * (((-1) / 2) ^ 2 - 1 / 4) - b * (2 * ((-1) / 2) ^ 3 - (-1) / 2 / 2) = 0 := by
  ring

/-- The scaled deviation of the velocity from its mean, q(s) = −a·s + b(6s² − 1/2), equals a/2 + b at the substrate, s = −1/2. -/
theorem scaled_velocity_deviation_at_substrate (a b : ℝ) (ha : 0 < a) (hb : 0 < b) :
    (-a) * ((-1) / 2) + b * (6 * ((-1) / 2) ^ 2 - 1 / 2) = a / 2 + b := by
  ring

/-- For es > 0, the ratio zs = 2/(1 + √(1 + 4·es)) of the corrected to the leading-order decay constant satisfies es·zs² + zs = 1. -/
theorem corrected_decay_ratio_solves_quadratic (es zs : ℝ) (hes : 0 < es) (ezs : zs = 2 / (1 + √(1 + 4 * es))) :
    es * zs ^ 2 + zs = 1 := by
  subst ezs
  grind

end ReactantLeakageThroughAPurgeCurtain
